import Mathlib

/-!
# Tunnelling current and charge imbalance at a normal metal–superconductor junction

A normal metal in equilibrium at bias U tunnels into a BCS superconductor with gap Δ. Each excitation energy E = √(ξ² + Δ²) has two branches, ξ > 0 and ξ < 0, with occupations fp and fm and effective charges +q and −q. Here q = |ξ|/E, and 1/q is the density-of-states factor. The coherence factors are u² = (1 + q)/2 and v² = (1 − q)/2 for ξ > 0, interchanged for ξ < 0. With f₀ the Fermi function and e > 0 the elementary charge, fA = f₀(E − eU) and fB = f₀(E + eU). The premise is the golden rule: an occupation f changes at the rate Γ[u²(fA − f) + v²(fB − f)], where Γ is the tunnelling rate constant. The first term adds electrons to the film; the second removes them. The theorems concern integrands at fixed E, with Γ factored out and q, fA, fB, fp, fm positive.
-/

open Real

namespace TunnellingCurrentAndChargeImbalanceAt

/-- The electron-adding term minus the electron-removing term, summed over both branches and weighted by the density-of-states factor 1/q, equals (fA − fB)/q minus the branch imbalance fp − fm. -/
theorem tunnelling_current_integrand (q fA fB fp fm : ℝ) (hq : 0 < q) (hfA : 0 < fA) (hfB : 0 < fB) (hfp : 0 < fp)
    (hfm : 0 < fm) :
    ((1 + q) / 2 * (fA - fp) - (1 - q) / 2 * (fB - fp) + (1 - q) / 2 * (fA - fm) - (1 + q) / 2 * (fB - fm)) / q = (fA - fB) / q - (fp - fm) := by
  field_simp
  ring

/-- The tunnelling rates of change of the two branch occupations, weighted by their effective charges +q and −q and by the density-of-states factor 1/q, sum to q(fA − fB) minus the branch imbalance fp − fm, in units of Γ. -/
theorem charge_imbalance_tunnelling_rate_integrand (q fA fB fp fm : ℝ) (hq : 0 < q) (hfA : 0 < fA) (hfB : 0 < fB) (hfp : 0 < fp)
    (hfm : 0 < fm) :
    (q * ((1 + q) / 2 * (fA - fp) + (1 - q) / 2 * (fB - fp)) - q * ((1 - q) / 2 * (fA - fm) + (1 + q) / 2 * (fB - fm))) / q = q * (fA - fB) - (fp - fm) := by
  field_simp
  ring

end TunnellingCurrentAndChargeImbalanceAt
